import Mathlib

/-!
# Thomas-Fermi potential inside a jellium surface

A rigid, uniform positive background fills the half-space x < 0, and its electrons spill out into the vacuum. They are treated in the Thomas-Fermi approximation, in Hartree atomic units. The theorems concern the region inside the background.

The symbol v is the electrostatic potential, zero far out in the vacuum, divided by the bulk Fermi energy. The electron density in units of the background density is v^(3/2). With lengths multiplied by the bulk Thomas-Fermi screening wavevector, Poisson's equation reads v″ = ⅔(v^(3/2) − 1), and the squared slope of the potential is v′² = (8/15)v^(5/2) − (4/3)v + 4/5.

The symbol w = √v is the local Fermi wavevector in units of its bulk value, and q = √(4(2w³ + 4w² + 6w + 3)/15) is the factor that appears in the slope v′ = −(1 − w)q.
-/

open Real

namespace ThomasFermiPotentialInsideAJellium

/-- Half the derivative of the squared slope (8/15)v^(5/2) − (4/3)v + 4/5 with respect to the scaled potential v equals the right-hand side of Poisson's equation inside the background, for v > 0. -/
theorem half_deriv_sq_slope_eq_poisson_rhs (v : ℝ) (hv : 0 < v) :
    deriv (fun v ↦ 8 / 15 * (√v) ^ 5 - 4 / 3 * v + 4 / 5) v / 2 = 2 / 3 * ((√v) ^ 3 - 1) := by
  have hder : HasDerivAt (fun v ↦ 8 / 15 * (√v) ^ 5 - 4 / 3 * v + 4 / 5) _ v :=
    (((((hasDerivAt_id' _).sqrt (by positivity)).fun_pow 5).const_mul (8 / 15)).fun_sub ((hasDerivAt_id' _).const_mul (4 / 3))).add_const (4 / 5)
  rw [hder.deriv]
  field_simp
  ring

/-- Written in terms of the scaled local Fermi wavevector w > 0, the squared slope of the potential inside the background factorises as (1 − w)²q². -/
theorem sq_slope_eq_one_sub_w_sq_mul_q_sq (w q : ℝ) (hw : 0 < w) (eq : q = √(4 * (2 * w ^ 3 + 4 * w ^ 2 + 6 * w + 3) / 15)) :
    8 / 15 * w ^ 5 - 4 / 3 * w ^ 2 + 4 / 5 = (1 - w) ^ 2 * q ^ 2 := by
  subst eq
  rw [Real.sq_sqrt (by positivity)]
  ring

end ThomasFermiPotentialInsideAJellium
